import Mathlib

/-!
# Purging isopropanol from a wafer pod, with and without adsorption on the wafers

Clean gas at constant volume flow q purges isopropanol from a well-mixed wafer pod; molecules leave only through the outlet. Surface coverage (molecules per area) equals a coefficient, a length, times the gas concentration. Time is x, the initial concentration cc.

The empty pod has volume vv and receives nn wafers (nn treated as continuous) of thickness bb and single-face area aa, leaving gas volume Vg = vv − nn·aa·bb. Bw is the wall's coefficient times its area. Bs = 2·nn·aa·kk is the corresponding wafer capacity, with wafer coefficient kk and rims neglected. A wrong model omits Bs; the corrected model includes it.

In the last theorem, a surface (wall or wafer) with coefficient kk instead relaxes towards equilibrium coverage with relaxation time th; cc and TT are the concentration amplitude and time constant of one exponential mode.
-/

open Real

namespace PurgingIsopropanolFromAWaferPod

/-- In the wrong model, which counts only gas and wall, the concentration C = cc·exp(−q·x/(Vg + Bw)) makes the inventory (Vg + Bw)·C change at the rate −q·C. -/
theorem decay_without_wafer_adsorption_satisfies_its_balance (Vg Bw q cc x : ℝ) (hVg : 0 < Vg) (hBw : 0 < Bw) (hq : 0 < q) (hcc : 0 < cc) (hx : 0 < x) :
    deriv (fun x ↦ (Vg + Bw) * cc * exp ((-q) * x / (Vg + Bw))) x = (-q) * cc * exp ((-q) * x / (Vg + Bw)) := by
  have hder : HasDerivAt (fun x ↦ (Vg + Bw) * cc * exp ((-q) * x / (Vg + Bw))) _ x :=
    (((hasDerivAt_id' _).const_mul (-q)).div_const (Vg + Bw)).exp.const_mul ((Vg + Bw) * cc)
  rw [hder.deriv]
  field_simp

/-- The wrong model's time constant (vv − nn·aa·bb + Bw)/q has the negative derivative −aa·bb/q with respect to the number of wafers. -/
theorem time_constant_without_wafer_adsorption_falls_with_load (Bw q nn aa bb vv : ℝ) (hBw : 0 < Bw) (hq : 0 < q) (hnn : 0 < nn) (haa : 0 < aa)
    (hbb : 0 < bb) (hvv : 0 < vv) :
    deriv (fun nn ↦ (vv - nn * aa * bb + Bw) / q) nn = (-aa) * bb / q := by
  have hder : HasDerivAt (fun nn ↦ (vv - nn * aa * bb + Bw) / q) _ nn :=
    (((((hasDerivAt_id' _).mul_const aa).mul_const bb).const_sub vv).add_const Bw).div_const q
  rw [hder.deriv]
  ring

/-- With gas, wall and wafers counted, the concentration C = cc·exp(−q·x/(Vg + Bw + Bs)) makes the inventory (Vg + Bw + Bs)·C change at the rate −q·C, so it falls at the rate of outflow. -/
theorem decay_with_wafer_adsorption_satisfies_balance (Vg Bw Bs q cc x : ℝ) (hVg : 0 < Vg) (hBw : 0 < Bw) (hBs : 0 < Bs) (hq : 0 < q)
    (hcc : 0 < cc) (hx : 0 < x) :
    deriv (fun x ↦ (Vg + Bw + Bs) * cc * exp ((-q) * x / (Vg + Bw + Bs))) x = (-q) * cc * exp ((-q) * x / (Vg + Bw + Bs)) := by
  have hder : HasDerivAt (fun x ↦ (Vg + Bw + Bs) * cc * exp ((-q) * x / (Vg + Bw + Bs))) _ x :=
    (((hasDerivAt_id' _).const_mul (-q)).div_const (Vg + Bw + Bs)).exp.const_mul ((Vg + Bw + Bs) * cc)
  rw [hder.deriv]
  field_simp

/-- With both faces of every wafer adsorbing, the time constant (vv − nn·aa·bb + Bw + 2·nn·aa·kk)/q has the derivative aa·(2·kk − bb)/q with respect to the number of wafers. -/
theorem load_derivative_of_time_constant_with_wafer_adsorption (Bw q nn aa bb kk vv : ℝ) (hBw : 0 < Bw) (hq : 0 < q) (hnn : 0 < nn) (haa : 0 < aa)
    (hbb : 0 < bb) (hkk : 0 < kk) (hvv : 0 < vv) :
    deriv (fun nn ↦ (vv - nn * aa * bb + Bw + 2 * nn * aa * kk) / q) nn = aa * (2 * kk - bb) / q := by
  have hder : HasDerivAt (fun nn ↦ (vv - nn * aa * bb + Bw + 2 * nn * aa * kk) / q) _ nn :=
    ((((((hasDerivAt_id' _).mul_const aa).mul_const bb).const_sub vv).add_const Bw).fun_add ((((hasDerivAt_id' _).const_mul 2).mul_const aa).mul_const kk)).div_const q
  rw [hder.deriv]
  ring

/-- For a concentration mode C = cc·exp(−x/TT) with TT ≠ th, the coverage Γ = kk·C·TT/(TT − th) satisfies the linear relaxation law dΓ/dx = (kk·C − Γ)/th. -/
theorem exponential_mode_coverage_satisfies_relaxation_law (cc x kk th TT : ℝ) (hcc : 0 < cc) (hx : 0 < x) (hkk : 0 < kk) (hth : 0 < th)
    (hTT : 0 < TT) (hne : TT - th ≠ 0) :
    deriv (fun x ↦ kk * cc * exp ((-x) / TT) * TT / (TT - th)) x = (kk * cc * exp ((-x) / TT) - kk * cc * exp ((-x) / TT) * TT / (TT - th)) / th := by
  have hder : HasDerivAt (fun x ↦ kk * cc * exp ((-x) / TT) * TT / (TT - th)) _ x :=
    ((((hasDerivAt_id' _).fun_neg.div_const TT).exp.const_mul (kk * cc)).mul_const TT).div_const (TT - th)
  rw [hder.deriv]
  field_simp
  ring

end PurgingIsopropanolFromAWaferPod
